import Mathlib

/-!
# A Langevin time step with linear drift, and the slope of the double-well drift

The Langevin equation ẋ = f(x) + ξ, with additive Gaussian white noise ξ, is discretised in steps of length s. A step from x0 to x1 obeys x1 − x0 = s·f(x0 + al·(x1 − x0)) + η, where η is the noise increment and al is the discretisation parameter α (0 for Itô, 1/2 for Stratonovich). For linear drift f(x) = ls·x, the slope is ls = −k with relaxation rate k > 0, and rs is the one-step relaxation factor.

For a ferroelectric grain with double-well free energy U = E_b(y² − 1)², y is the polarisation in units of its value at the minimum. Time is measured in units of τ = γ/(4E_b), where γ is the friction and E_b the barrier height. The overdamped drift is then y − y³, and fp denotes its derivative with respect to y.
-/

open Real

namespace ALangevinTimeStepWithLinear

/-- For linear drift with ls = −k, positive al, s and k, and 1 − al·ls·s ≠ 0, the noise increment x1 − x0 − s·ls·(x0 + al·(x1 − x0)) equals (1 − al·ls·s)(x1 − rs·x0), where rs = (1 + (1 − al)·ls·s)/(1 − al·ls·s). -/
theorem linear_drift_noise_increment_factorises (x0 x1 al s k ls rs : ℝ) (hal : 0 < al) (hs : 0 < s) (hk : 0 < k)
    (hne : 1 - al * ls * s ≠ 0) (els : ls = -k)
    (ers : rs = (1 + (1 - al) * ls * s) / (1 - al * ls * s)) :
    x1 - x0 - s * ls * (x0 + al * (x1 - x0)) = (1 - al * ls * s) * (x1 - rs * x0) := by
  subst ers els
  grind

/-- The derivative of the double-well drift y − y³ with respect to the polarisation y is fp = 1 − 3y². -/
theorem double_well_drift_derivative (y fp : ℝ) (efp : fp = 1 - 3 * y ^ 2) :
    deriv (fun y ↦ y - y ^ 3) y = fp := by
  subst efp
  have hder : HasDerivAt (fun y ↦ y - y ^ 3) _ y :=
    (hasDerivAt_id' _).fun_sub ((hasDerivAt_id' _).fun_pow 3)
  rw [hder.deriv]
  ring

end ALangevinTimeStepWithLinear
